import Mathlib

/-!
# Core-hole phase shifts in a metal: two-level secular function and overlap exponent

A static, spin-independent, spherical core-hole potential gives conduction electrons Fermi-level phase shifts δ, positive for attraction.

The first theorem concerns one scattering channel with two unperturbed levels at energies 1 and 2, in units of the level spacing. There x = δ/π and z is the energy variable. The potential has rank one, with matrix elements −aₘaₙ, where a₁² = x(1 − x), a₂² = x(1 + x) and physically 0 < x < 1. The perturbed levels are the zeros of the secular function 1 − a₁²/(1 − z) − a₂²/(2 − z).

In the second theorem x = δ₁/π. Only the s and p phase shifts δ₀, δ₁ are nonzero. The squared overlap of the ground states without and with the hole falls as N^(−α) for large electron number N per channel, with α = 2(δ₀/π)² + 6(δ₁/π)². Friedel's sum rule for one screened charge gives δ₀/π = 1/2 − 3x.
-/

open Real

namespace CoreHolePhaseShiftsInA

/-- For x = δ/π > 0 and a positive energy z other than 1 and 2, the two-level secular function with weights x(1 − x) and x(1 + x) equals (1 − x − z)(2 − x − z)/((1 − z)(2 − z)). -/
theorem two_level_secular_function_factorizes (x z : ℝ) (hx : 0 < x) (hz : 0 < z) (hne : 1 - z ≠ 0) (hne1 : 2 - z ≠ 0)
    (hne2 : (1 - z) * (2 - z) ≠ 0) :
    1 - x * (1 - x) / (1 - z) - x * (1 + x) / (2 - z) = (1 - x - z) * (2 - x - z) / ((1 - z) * (2 - z)) := by
  field_simp
  ring

/-- For x = δ₁/π > 0, inserting the sum-rule value δ₀/π = 1/2 − 3x into the overlap exponent 2(δ₀/π)² + 6(δ₁/π)² gives 1/2 − 6x + 24x². -/
theorem overlap_exponent_quadratic_in_p_phase_shift (x : ℝ) (hx : 0 < x) :
    2 * (1 / 2 - 3 * x) ^ 2 + 6 * x ^ 2 = 1 / 2 - 6 * x + 24 * x ^ 2 := by
  ring

end CoreHolePhaseShiftsInA
